import Mathlib

/-!
# Two holes bound to an acceptor: trial energy and first ionisation energy

An acceptor core in a semiconductor is a fixed point charge −Ze, with e > 0, and binds two holes of opposite spin. The holes have the isotropic effective mass m* and interact by Coulomb forces in a uniform medium of relative permittivity εᵣ. In the trial function each hole occupies the same normalised orbital, proportional to exp(−k r), where r is the distance from the core and k > 0 is the adjustable exponent. Lengths are in units of a* = 4πε₀εᵣħ²/(m*e²), k in units of 1/a*, and energies in units of ħ²/(2m*a*²). A hole at rest at the band edge, far from the core, has energy zero. A single bound hole has the ground-state energy −Z². The first ionisation energy is −Z² minus the two-hole energy, which is estimated by the trial energy at k = Z − 5/16, for Z > 5/16.
-/

open Real

namespace TwoHolesBoundToAnAcceptor

/-- The trial energy of the two holes, 2k² − 4Zk + 5k/4, equals a square term, 2(k − (Z − 5/16))², minus 2(Z − 5/16)², which does not depend on k. -/
theorem two_hole_trial_energy_complete_square (k Z : ℝ) (hk : 0 < k) (hZ : 0 < Z) :
    2 * k ^ 2 - 4 * Z * k + 5 * k / 4 = 2 * (k - (Z - 5 / 16)) ^ 2 - 2 * (Z - 5 / 16) ^ 2 := by
  ring

/-- The estimate 2(Z − 5/16)² − Z² of the first ionisation energy equals Z² − 5Z/4 + 2(5/16)². -/
theorem first_ionisation_energy_estimate_expanded (Z : ℝ) (hZ : 0 < Z) :
    2 * (Z - 5 / 16) ^ 2 - Z ^ 2 = Z ^ 2 - 5 * Z / 4 + 2 * (5 / 16) ^ 2 := by
  ring

end TwoHolesBoundToAnAcceptor
